import Mathlib

/-!
# Bloch determinant of a square lattice at flux 1/4 with a 2×2 superlattice

Noninteracting spinless fermions hop on a square lattice with sites (m,l), a quarter flux quantum per plaquette and superlattice potential Δ((−1)^m+(−1)^l). The hopping energy is the energy unit; the chemical potential is μ = −2. The determinant det(E−H_k) of the 4×4 Bloch matrix is taken as given:

D = E⁴ − (8−4Δ²)E² + 8 − 4(cx+ΔE)² − 4(cy+ΔE)²,

where cx = cos(2k_x) and cy = cos(2k_y). In the theorems, x is the energy E, dl is Δ, Dp is D, and rho is ρ = √(2+cx²+cy²).

Also taken as given: in the lowest root of D, the coefficient of −Δ² is (4+2ρ−C²(ρ+4)/ρ²)/(2ρ√(4+2ρ)), with C = cx+cy, and under Brillouin-zone averaging C² may be replaced by ρ²−2. The zone average κ of fk gives the second-order energy change −κΔ² per 2×2 cell with the lowest band filled.
-/

open Real

namespace BlochDeterminantOfASquareLattice

/-- At k = 0, where cx = cy = 1, the determinant factorises as D = E(E + 2Δ)(E² − 2ΔE − 8). -/
theorem determinant_factorises_at_zone_centre (x dl : ℝ) :
    x ^ 4 - (8 - 4 * dl ^ 2) * x ^ 2 + 8 - 4 * (1 + dl * x) ^ 2 - 4 * (1 + dl * x) ^ 2 = x * (x + 2 * dl) * (x ^ 2 - 2 * dl * x - 8) := by
  ring

/-- Ordered in powers of Δ, the determinant is D = E⁴ − 8E² + 16 − 4ρ² − 8Δ(cx + cy)E − 4Δ²E², with ρ = √(2 + cx² + cy²). -/
theorem determinant_in_powers_of_superlattice_strength (x dl cx cy Dp : ℝ)
    (eDp : Dp = x ^ 4 - (8 - 4 * dl ^ 2) * x ^ 2 + 8 - 4 * (cx + dl * x) ^ 2 - 4 * (cy + dl * x) ^ 2) :
    x ^ 4 - 8 * x ^ 2 + 16 - 4 * (√(2 + cx ^ 2 + cy ^ 2)) ^ 2 - 8 * dl * (cx + cy) * x - 4 * dl ^ 2 * x ^ 2 = Dp := by
  subst eDp
  rw [Real.sq_sqrt (by positivity)]
  ring

/-- For ρ > 0, the coefficient of −Δ² in the lowest band energy, with C² replaced by ρ² − 2, equals fk = (ρ³ + 2ρ + 8)/(2ρ³√(4 + 2ρ)). -/
theorem second_order_energy_integrand_simplifies (rho fk : ℝ) (hrho : 0 < rho)
    (efk : fk = (rho ^ 3 + 2 * rho + 8) / (2 * rho ^ 3 * √(4 + 2 * rho))) :
    (4 + 2 * rho - (rho ^ 2 - 2) * (rho + 4) / rho ^ 2) / (2 * rho * √(4 + 2 * rho)) = fk := by
  subst efk
  field_simp
  ring

/-- At the chemical potential E = −2 and with cx = cy = 2Δ, the expression for D equals 16Δ² − 8. -/
theorem determinant_at_chemical_potential_for_cosines_two_delta (dl : ℝ) :
    (-2) ^ 4 - (8 - 4 * dl ^ 2) * (-2) ^ 2 + 8 - 4 * (2 * dl + dl * (-2)) ^ 2 - 4 * (2 * dl + dl * (-2)) ^ 2 = 16 * dl ^ 2 - 8 := by
  ring

/-- At the chemical potential E = −2 and at k = 0, where cx = cy = 1, the determinant equals −16(1 − Δ)². -/
theorem determinant_at_chemical_potential_at_zone_centre (dl : ℝ) :
    (-2) ^ 4 - (8 - 4 * dl ^ 2) * (-2) ^ 2 + 8 - 4 * (1 + dl * (-2)) ^ 2 - 4 * (1 + dl * (-2)) ^ 2 = (-16) * (1 - dl) ^ 2 := by
  ring

end BlochDeterminantOfASquareLattice
